import Mathlib

/-!
# Growth and saturation of ripples on an ion-eroded surface

The height h(x, t) of a model silica surface under ion erosion, measured from a plane that recedes with the mean erosion, obeys h_t = −A h − S h_xx − B h_xxxx + (L/2) h_x², where subscripts denote derivatives. A, S and B are the coefficients of the linear terms, and L/2 is that of the squared slope; L is taken positive here. The ripple has wavenumber k, with S = 2Bk², and linear growth rate r > 0, with A = Bk⁴ − r. The wavenumber of an arbitrary harmonic is q.

Just above threshold, the amplitude of the ripple's fundamental is ai at time t = 0. Its square at time t is Q = qs / (1 + (qs/ai² − 1) exp(−2rt)), where qs = 36rB/L² is the square of the saturated amplitude to leading order.
-/

open Real

namespace GrowthAndSaturationOfRipplesOn

/-- The damping coefficient A lies below the value S²/(4B) by exactly r, the growth rate of the ripple of wavenumber k. -/
theorem damping_below_threshold_by_growth_rate (k B r A S : ℝ) (hk : 0 < k) (hB : 0 < B) (hr : 0 < r) (eA : A = B * k ^ 4 - r)
    (eS : S = 2 * B * k ^ 2) :
    S ^ 2 / (4 * B) - A = r := by
  subst eS eA
  field_simp
  ring

/-- The linear growth rate −A + Sq² − Bq⁴ of a harmonic of wavenumber q equals r − B(q² − k²)². -/
theorem linear_growth_rate_at_wavenumber (k B r q A S : ℝ) (hk : 0 < k) (hB : 0 < B) (hr : 0 < r) (hq : 0 < q)
    (eA : A = B * k ^ 4 - r) (eS : S = 2 * B * k ^ 2) :
    (-A) + S * q ^ 2 - B * q ^ 4 = r - B * (q ^ 2 - k ^ 2) ^ 2 := by
  subst eS eA
  ring

/-- The squared amplitude Q, as the given function of time, satisfies the logistic equation dQ/dt = 2rQ − L²Q²/(18B). -/
theorem squared_amplitude_satisfies_logistic_equation (B L r t ai qs Q : ℝ) (hB : 0 < B) (hL : 0 < L) (hr : 0 < r) (ht : 0 < t) (hai : 0 < ai)
    (hne : 1 + (qs / ai ^ 2 - 1) * exp ((-2) * r * t) ≠ 0)
    (hne1 : 1 + (36 * r * B / L ^ 2 / ai ^ 2 - 1) * exp ((-2) * r * t) ≠ 0)
    (eqs : qs = 36 * r * B / L ^ 2)
    (eQ : Q = qs / (1 + (qs / ai ^ 2 - 1) * exp ((-2) * r * t))) :
    deriv (fun t ↦ 36 * r * B / L ^ 2 / (1 + (36 * r * B / L ^ 2 / ai ^ 2 - 1) * exp ((-2) * r * t))) t = 2 * r * Q - L ^ 2 * Q ^ 2 / (18 * B) := by
  subst eQ eqs
  have hder : HasDerivAt (fun t ↦ 36 * r * B / L ^ 2 / (1 + (36 * r * B / L ^ 2 / ai ^ 2 - 1) * exp ((-2) * r * t))) _ t :=
    (hasDerivAt_const _ (36 * r * B / L ^ 2)).fun_div ((((hasDerivAt_id' _).const_mul ((-2) * r)).exp.const_mul (36 * r * B / L ^ 2 / ai ^ 2 - 1)).const_add 1) hne1
  rw [hder.deriv]
  field_simp
  ring

end GrowthAndSaturationOfRipplesOn
